import Mathlib

/-!
# Zero-strain plane and back-face strain of a film-bent plate

A thin film under tension bends a free, linearly elastic plate of thickness H and biaxial modulus M. The film force per width, q, acts at the interface. The in-plane strain is equal in all in-plane directions and linear in the depth d below the interface: ast + kst·d, where ast is the interface strain and kst the curvature, positive when the film side is concave. Minimizing the energy gives kst = 6q/(MH²) and ast = −2·kst·H/3, which are premises here.

For the evaluation of measurements, k is the measured curvature and w the measured in-plane strain of the back face, positive for extension. Linear strain then puts the zero-strain plane at depth H − w/k. The standard uncertainties of H, w and k are vH, vt and vk; their errors are independent and treated to first order.
-/

open Real

namespace ZeroStrainPlaneAndBackFace

/-- With the interface strain and curvature of the energy minimum, the strain in the plate vanishes at depth 2H/3 below the film interface. -/
theorem strain_zero_at_two_thirds_thickness (M H q : ℝ) (hM : 0 < M) (hH : 0 < H) (hq : 0 < q) :
    (-2) * (6 * q / (M * H ^ 2)) * H / 3 + 6 * q / (M * H ^ 2) * (2 * H / 3) = 0 := by
  ring

/-- With the interface strain and curvature of the energy minimum, the strain at the back face of the plate is 2q/(MH). -/
theorem back_face_strain_eq (M H q kst ast : ℝ) (hM : 0 < M) (hH : 0 < H) (hq : 0 < q)
    (ekst : kst = 6 * q / (M * H ^ 2)) (east : ast = (-2) * kst * H / 3) :
    ast + kst * H = 2 * q / (M * H) := by
  subst east ekst
  field_simp
  ring

/-- For the inferred zero-strain depth H − w/k, the squared products of each partial derivative and the matching standard uncertainty add up to vH² + (vt/k)² + (w·vk/k²)². -/
theorem zero_strain_depth_variance_eq (H w vk vH vt k : ℝ) (hH : 0 < H) (hw : 0 < w) (hvk : 0 < vk) (hvH : 0 < vH)
    (hvt : 0 < vt) (hk : 0 < k) :
    (deriv (fun H ↦ H - w / k) H * vH) ^ 2 + (deriv (fun w ↦ H - w / k) w * vt) ^ 2 + (deriv (fun k ↦ H - w / k) k * vk) ^ 2 = vH ^ 2 + (vt / k) ^ 2 + (w * vk / k ^ 2) ^ 2 := by
  have hder1 : HasDerivAt (fun H ↦ H - w / k) _ H :=
    (hasDerivAt_id' _).sub_const (w / k)
  have hder2 : HasDerivAt (fun w ↦ H - w / k) _ w :=
    ((hasDerivAt_id' _).div_const k).const_sub H
  have hder3 : HasDerivAt (fun k ↦ H - w / k) _ k :=
    ((hasDerivAt_const _ w).fun_div (hasDerivAt_id' _) (by positivity)).const_sub H
  rw [hder1.deriv, hder2.deriv, hder3.deriv]
  ring

/-- The difference between the inferred zero-strain depth H − w/k and the predicted depth 2H/3 has the derivative 1/3 with respect to the plate thickness H, at fixed back-face strain and curvature. -/
theorem deriv_depth_difference_wrt_thickness (H w k : ℝ) (hH : 0 < H) (hw : 0 < w) (hk : 0 < k) :
    deriv (fun H ↦ H - w / k - 2 * H / 3) H = 1 / 3 := by
  have hder : HasDerivAt (fun H ↦ H - w / k - 2 * H / 3) _ H :=
    ((hasDerivAt_id' _).sub_const (w / k)).fun_sub (((hasDerivAt_id' _).const_mul 2).div_const 3)
  rw [hder.deriv]
  ring

end ZeroStrainPlaneAndBackFace
